import Mathlib

/-!
# d levels and doublet stabilisation of a flattening tetrahedral complex in the σ-only angular overlap model

Four identical σ-donor ligands, as in a model of FeCl₄⁻, lie equally far from a metal along (±sin θ, 0, cos θ) and (0, ±sin θ, −cos θ). The variable uu is cos²θ, equal to 1/3 at the tetrahedron and 0 at the square; the theorems assume uu > 0. Energies are in units of eσ = β²/Δ, where β is the metal–ligand σ coupling and Δ the gap between ligand and d orbitals.

To second order in β/Δ, the σ-only angular overlap model raises x²−y² by 3(1 − uu)², xz and yz each by 6uu(1 − uu), z² by (1 − 3uu)², and xy by 0. The stabilisation W sums each level's rise times its number of holes (2 minus its electron count). The d⁵ doublets (spin 1/2) considered have 2, 2 and 1 holes in three levels. The theorems are algebraic identities between these expressions.
-/

open Real

namespace DLevelsAndDoubletStabilisationOf

/-- The rises of the five d levels, with xz and yz together contributing 12uu(1 − uu), add up to 4 in units of eσ, independently of uu. -/
theorem d_level_rises_sum_to_four (uu : ℝ) (huu : 0 < uu) :
    3 * (1 - uu) ^ 2 + 12 * uu * (1 - uu) + (1 - 3 * uu) ^ 2 = 4 := by
  ring

/-- For the d⁵ doublet with two holes in x²−y² and three in the xz, yz pair, the stabilisation W/eσ equals 6(1 − uu)(1 + 2uu). -/
theorem doublet_stabilisation_with_three_holes_in_xz_yz (uu : ℝ) (huu : 0 < uu) :
    6 * (1 - uu) ^ 2 + 18 * uu * (1 - uu) = 6 * (1 - uu) * (1 + 2 * uu) := by
  ring

/-- For the d⁵ doublet with two holes in x²−y², two in z² and one in xz or yz, the stabilisation W/eσ equals 8 − 18uu(1 − uu). -/
theorem doublet_stabilisation_with_two_holes_in_z2 (uu : ℝ) (huu : 0 < uu) :
    6 * (1 - uu) ^ 2 + 2 * (1 - 3 * uu) ^ 2 + 6 * uu * (1 - uu) = 8 - 18 * uu * (1 - uu) := by
  ring

/-- The stabilisation W/eσ = 6(1 − uu)(1 + 2uu) of the doublet with two holes in x²−y² and three in the xz, yz pair equals 27/4 minus 12(uu − 1/4)². -/
theorem doublet_stabilisation_xz_yz_completed_square (uu : ℝ) (huu : 0 < uu) :
    6 * (1 - uu) * (1 + 2 * uu) = 27 / 4 - 12 * (uu - 1 / 4) ^ 2 := by
  ring

end DLevelsAndDoubletStabilisationOf
